import Mathlib

/-!
# Hydrogen desorption from a mixed Si/Ge(100) surface

Hydrogen sits on a surface of Si and Ge dimers as intact pairs of atoms, at most one per dimer. Pairs do not interact, and each leaves as H₂ without readsorption. y is the fraction of Ge dimers; ks and kg are the desorption rate constants of a pair on Si and on Ge.

In the first two theorems the pairs are in equilibrium among the dimers. An occupied Si dimer has statistical weight x and an occupied Ge dimer z·x, relative to an empty one. Here z = exp(−Δ/k_BT), where Δ is the energy by which a pair is bound more weakly on Ge, and qs = y·z + 1 − y.

In the third, a lone pair hops between the two kinds of dimer with total exchange rate W, the sum of both transfer rates. f is the share of the Si→Ge rate in W, and Kf = f·kg + (1 − f)·ks.
-/

open Real

namespace HydrogenDesorptionFromAMixedSi

/-- For a Ge dimer with grand partition function 1 + z·x, x times the derivative of its logarithm with respect to x is the mean occupation z·x/(1 + z·x). -/
theorem ge_dimer_occupation_from_partition_function (x z : ℝ) (hx : 0 < x) (hz : 0 < z) :
    x * deriv (fun x ↦ log (1 + z * x)) x = z * x / (1 + z * x) := by
  have hder : HasDerivAt (fun x ↦ log (1 + z * x)) _ x :=
    (((hasDerivAt_id' _).const_mul z).const_add 1).log (by positivity)
  rw [hder.deriv]
  ring

/-- The derivative of the desorption rate per adsorbed pair with respect to x, taken at x = 0 and divided by qs, equals F·(1 − F)·(1 − z)·(kg − ks)/qs, where F = y·z/qs is the low-coverage share of pairs on Ge. -/
theorem desorption_rate_per_pair_slope_at_zero_coverage (y z kg ks qs : ℝ) (hy : 0 < y) (hz : 0 < z) (hkg : 0 < kg) (hks : 0 < ks) (hne : qs ≠ 0)
    (hne1 : y * z / (1 + z * 0) + (1 - y) / (1 + 0) ≠ 0) (hne2 : 1 + z * 0 ≠ 0)
    (eqs : qs = y * z + 1 - y) :
    deriv (fun x ↦ (y * kg * z / (1 + z * x) + (1 - y) * ks / (1 + x)) / (y * z / (1 + z * x) + (1 - y) / (1 + x))) 0 / qs = y * z / qs * ((1 - y) / qs) * (1 - z) * (kg - ks) / qs := by
  subst eqs
  have hder : HasDerivAt (fun x ↦ (y * kg * z / (1 + z * x) + (1 - y) * ks / (1 + x)) / (y * z / (1 + z * x) + (1 - y) / (1 + x))) _ 0 :=
    (((hasDerivAt_const _ (y * kg * z)).fun_div (((hasDerivAt_id' _).const_mul z).const_add 1) (by positivity)).fun_add ((hasDerivAt_const _ ((1 - y) * ks)).fun_div ((hasDerivAt_id' _).const_add 1) (by positivity))).fun_div (((hasDerivAt_const _ (y * z)).fun_div (((hasDerivAt_id' _).const_mul z).const_add 1) (by positivity)).fun_add ((hasDerivAt_const _ (1 - y)).fun_div ((hasDerivAt_id' _).const_add 1) (by positivity))) (by positivity)
  rw [hder.deriv]
  field_simp
  ring

/-- The formula for the smaller decay constant of a hopping pair, written in terms of 1/W, takes the value Kf when 1/W is set to zero. -/
theorem slow_decay_constant_at_zero_inverse_exchange_rate (kg ks f Kf : ℝ) (hkg : 0 < kg) (hks : 0 < ks) (hf : 0 < f)
    (hne : 1 + (ks + kg) * 0 + √((1 + (ks + kg) * 0) ^ 2 - 4 * 0 * (ks * kg * 0 + (f * kg + (1 - f) * ks))) ≠ 0)
    (eKf : Kf = f * kg + (1 - f) * ks) :
    2 * (ks * kg * 0 + (f * kg + (1 - f) * ks)) / (1 + (ks + kg) * 0 + √((1 + (ks + kg) * 0) ^ 2 - 4 * 0 * (ks * kg * 0 + (f * kg + (1 - f) * ks)))) = Kf := by
  subst eKf
  norm_num

end HydrogenDesorptionFromAMixedSi
